import Mathlib

/-!
# Potential flow past a wire and the approach of a dust grain

Air of far-field speed Us crosses a cylindrical wire of radius rad at right angles, in steady, incompressible potential flow without circulation. With r the distance from the wire's axis and th the angle from the upstream direction, the potential is φ = −Us·(r + rad²/r)·cos(th). The dimensionless gap is x = (r − rad)/rad, and fh = 1 − 1/(1+x)². A dust grain feels only Stokes drag, with relaxation time τ. Its Stokes number is Sl = τ·Us/rad, and z = 8·Sl. Near the front stagnation point fh is replaced by its linear form 2x, so a grain on the stagnation line obeys Sl·x″ + x′ + 2x = 0, where primes are derivatives with respect to the dimensionless time s = Us·t/rad. For Sl ≤ 1/8, k1 and k2 are the decay rates k of the solutions exp(−k·s).
-/

open Real

namespace PotentialFlowPastAWireAnd

/-- The radial air velocity ∂φ/∂r equals −Us·(1 − rad²/r²)·cos(th). -/
theorem radial_air_velocity_from_potential (r th Us rad : ℝ) (hr : 0 < r) (hth : 0 < th) (hUs : 0 < Us) (hrad : 0 < rad) :
    deriv (fun r ↦ (-Us) * (r + rad ^ 2 / r) * cos th) r = (-Us) * (1 - rad ^ 2 / r ^ 2) * cos th := by
  have hder : HasDerivAt (fun r ↦ (-Us) * (r + rad ^ 2 / r) * cos th) _ r :=
    (((hasDerivAt_id' _).fun_add ((hasDerivAt_const _ (rad ^ 2)).fun_div (hasDerivAt_id' _) (by positivity))).const_mul (-Us)).mul_const (cos th)
  rw [hder.deriv]
  ring

/-- The tangential air velocity (1/r)·∂φ/∂th equals Us·(1 + rad²/r²)·sin(th). -/
theorem tangential_air_velocity_from_potential (r th Us rad : ℝ) (hr : 0 < r) (hth : 0 < th) (hUs : 0 < Us) (hrad : 0 < rad) :
    deriv (fun th ↦ (-Us) * (r + rad ^ 2 / r) * cos th) th / r = Us * (1 + rad ^ 2 / r ^ 2) * sin th := by
  have hder : HasDerivAt (fun th ↦ (-Us) * (r + rad ^ 2 / r) * cos th) _ th :=
    (hasDerivAt_id' _).cos.const_mul ((-Us) * (r + rad ^ 2 / r))
  rw [hder.deriv]
  field_simp

/-- At a dimensionless gap x > 0, that is at r = rad·(1 + x), the radial air velocity ∂φ/∂r equals −Us·fh·cos(th). -/
theorem radial_air_velocity_in_terms_of_gap (th Us rad x fh : ℝ) (hth : 0 < th) (hUs : 0 < Us) (hrad : 0 < rad) (hx : 0 < x)
    (efh : fh = 1 - 1 / (1 + x) ^ 2) :
    deriv (fun r ↦ (-Us) * (r + rad ^ 2 / r) * cos th) (rad * (1 + x)) = (-Us) * fh * cos th := by
  subst efh
  have hder : HasDerivAt (fun r ↦ (-Us) * (r + rad ^ 2 / r) * cos th) _ (rad * (1 + x)) :=
    (((hasDerivAt_id' _).fun_add ((hasDerivAt_const _ (rad ^ 2)).fun_div (hasDerivAt_id' _) (by positivity))).const_mul (-Us)).mul_const (cos th)
  rw [hder.deriv]
  field_simp
  ring

/-- For a gap x > 0, the linear form 2x minus fh, the inward air speed on the stagnation line in units of Us, equals x²·(3 + 2x)/(1 + x)². -/
theorem linear_minus_full_approach_speed (x fh : ℝ) (hx : 0 < x) (efh : fh = 1 - 1 / (1 + x) ^ 2) :
    2 * x - fh = x ^ 2 * (3 + 2 * x) / (1 + x) ^ 2 := by
  subst efh
  field_simp
  ring

/-- The expressions k1 = (1 − √(1 − 8·Sl))/(2·Sl) and k2 = (1 + √(1 − 8·Sl))/(2·Sl), which are the decay rates when 0 < Sl ≤ 1/8, add up to 1/Sl. -/
theorem decay_rates_sum_to_inverse_stokes_number (z Sl k1 k2 : ℝ) (hz : 0 < z) (eSl : Sl = z / 8)
    (ek1 : k1 = (1 - √(1 - 8 * Sl)) / (2 * Sl)) (ek2 : k2 = (1 + √(1 - 8 * Sl)) / (2 * Sl)) :
    k1 + k2 = 1 / Sl := by
  subst ek2 ek1 eSl
  ring

end PotentialFlowPastAWireAnd
